import Mathlib

/-!
# One-mode approximation for carrier capture at a trap: the first quantum correction

A trap captures a carrier and releases the energy E into two harmonic modes, whose frequencies are the same before and after capture. The electronic coupling is constant, and the phonon lines are assumed broad. d1 and d2 are the mass-weighted shifts of the modes between the two minima, w1 and w2 their angular frequencies. The relaxation energy is λ = (d1²w1² + d2²w2²)/2, and q = k_BT/λ.

The first quantum correction multiplies the classical rate by 1 + M·B/(192(k_BT)³). Here B = (1 − ε²)² + 4q(1 − 3ε²) + 12q² with ε = E/λ, and M = ħ²(d1²w1⁴ + d2²w2⁴)/2. A one-mode model with the same λ and the squared frequency (d1²w1² + d2²w2²)/(d1² + d2²) has M₁ in place of M, which is ħ²λ times that squared frequency. Averages over the modes are weighted by d1² and d2².
-/

open Real

namespace OneModeApproximationForCarrierCapture

/-- The difference (M − M₁)/ħ² between the two-mode and one-mode coefficients equals half the total squared shift, d1² + d2², times the weighted variance of the squared frequency. -/
theorem two_mode_minus_one_mode_coefficient_eq_variance (d1 d2 w1 w2 : ℝ) (hd1 : 0 < d1) (hd2 : 0 < d2) (hw1 : 0 < w1) (hw2 : 0 < w2) :
    d1 ^ 2 * w1 ^ 4 / 2 + d2 ^ 2 * w2 ^ 4 / 2 - (d1 ^ 2 * w1 ^ 2 + d2 ^ 2 * w2 ^ 2) ^ 2 / (2 * (d1 ^ 2 + d2 ^ 2)) = (d1 ^ 2 + d2 ^ 2) / 2 * ((d1 ^ 2 * w1 ^ 4 + d2 ^ 2 * w2 ^ 4) / (d1 ^ 2 + d2 ^ 2) - ((d1 ^ 2 * w1 ^ 2 + d2 ^ 2 * w2 ^ 2) / (d1 ^ 2 + d2 ^ 2)) ^ 2) := by
  field_simp

/-- For two modes, the weighted variance of the squared frequency equals (w1² − w2²)² times the product of the two normalized weights, d1²/(d1² + d2²) and d2²/(d1² + d2²). -/
theorem variance_of_squared_frequency_two_modes (d1 d2 w1 w2 : ℝ) (hd1 : 0 < d1) (hd2 : 0 < d2) (hw1 : 0 < w1) (hw2 : 0 < w2) :
    (d1 ^ 2 * w1 ^ 4 + d2 ^ 2 * w2 ^ 4) / (d1 ^ 2 + d2 ^ 2) - ((d1 ^ 2 * w1 ^ 2 + d2 ^ 2 * w2 ^ 2) / (d1 ^ 2 + d2 ^ 2)) ^ 2 = d1 ^ 2 * d2 ^ 2 * (w1 ^ 2 - w2 ^ 2) ^ 2 / (d1 ^ 2 + d2 ^ 2) ^ 2 := by
  field_simp
  ring

end OneModeApproximationForCarrierCapture
